import Mathlib

/-!
# Variance of the grand mean and design effects in nested sampling of film thickness

Film thickness is measured in a balanced plan of xa lots, xb wafers per lot and xn sites per wafer. Each reading is the sum of the process mean, a fixed site pattern averaging to zero, and independent zero-mean lot, wafer and site terms with variances sL, sW and sE (site terms include measurement noise). The grand mean then has variance sL/xa + sW/(xa·xb) + sE/(xa·xb·xn), which is taken as given. The sample variance of the lot means is uL, the pooled sample variance of wafer means within lots is uW, and the residual mean square after removing wafer means and the average map shape is uE. The estimates of sL, sW and sE are uL − uW/xb, uW − uE/xn and uE. A design effect is the variance of a mean divided by that for equally many independent readings. All variables, including the counts, are positive reals.
-/

open Real

namespace VarianceOfTheGrandMeanAnd

/-- When the three estimated variance components are inserted into the formula for the variance of the grand mean, the terms in uW and uE cancel. What remains is uL/xa, the sample variance of the lot means divided by the number of lots. -/
theorem estimated_grand_mean_variance_eq_lot_sample_variance_div_lots (xa xb xn uL uW uE : ℝ) (hxa : 0 < xa) (hxb : 0 < xb) (hxn : 0 < xn) (huL : 0 < uL)
    (huW : 0 < uW) (huE : 0 < uE) :
    (uL - uW / xb) / xa + (uW - uE / xn) / (xa * xb) + uE / (xa * xb * xn) = uL / xa := by
  ring

/-- The variance sW/xb + sE/(xb·xn) of a lot mean, with the lot effect held fixed, equals the independent-sample value (sW + sE)/(xb·xn) times the design effect 1 + (xn − 1)ρ. Here ρ = sW/(sW + sE) is the intraclass correlation of two readings on the same wafer. -/
theorem within_lot_variance_eq_independent_variance_mul_design_effect (sW sE xb xn : ℝ) (hsW : 0 < sW) (hsE : 0 < sE) (hxb : 0 < xb) (hxn : 0 < xn) :
    sW / xb + sE / (xb * xn) = (sW + sE) / (xb * xn) * (1 + (xn - 1) * sW / (sW + sE)) := by
  field_simp
  ring

/-- The variance of the grand mean equals the independent-sample value (sL + sW + sE)/(xa·xb·xn) times the design effect 1 + (xn − 1)ρ₁ + (xb − 1)·xn·ρ₂. Here ρ₁ = (sL + sW)/(sL + sW + sE) is the correlation of two readings on the same wafer, and ρ₂ = sL/(sL + sW + sE) that of two readings on different wafers of the same lot. -/
theorem grand_mean_variance_eq_independent_variance_mul_design_effect (sL sW sE xa xb xn : ℝ) (hsL : 0 < sL) (hsW : 0 < sW) (hsE : 0 < sE) (hxa : 0 < xa)
    (hxb : 0 < xb) (hxn : 0 < xn) :
    sL / xa + sW / (xa * xb) + sE / (xa * xb * xn) = (sL + sW + sE) / (xa * xb * xn) * (1 + (xn - 1) * (sL + sW) / (sL + sW + sE) + (xb - 1) * xn * sL / (sL + sW + sE)) := by
  field_simp
  ring

/-- The total number of wafers xa·xb times the variance of the grand mean equals xb·sL + sW + sE/xn. -/
theorem wafer_count_mul_grand_mean_variance (sL sW sE xa xb xn : ℝ) (hsL : 0 < sL) (hsW : 0 < sW) (hsE : 0 < sE) (hxa : 0 < xa)
    (hxb : 0 < xb) (hxn : 0 < xn) :
    xa * xb * (sL / xa + sW / (xa * xb) + sE / (xa * xb * xn)) = xb * sL + sW + sE / xn := by
  field_simp

end VarianceOfTheGrandMeanAnd
